import Mathlib

/-!
# Conduction band barrier of a deep-acceptor blocking layer under bias

A blocking layer with fully ionised acceptors of uniform net density na lies between two equally doped n contacts, the source at x = 0 and the drain at x = w. Mobile charge is neglected, the permittivity is uniform, the problem is one-dimensional, and the band edge is continuous at both contacts.

Here w is the layer thickness, er the absolute permittivity, q the elementary charge and v the drain potential relative to the source. The electrostatic potential at position x is psi = q·na/(2·er)·x·(x − w) + v·x/w. The conduction band edge relative to the source, divided by q, is −psi. Its maximum at zero bias is p0 = q·na·w²/(8·er), and xm = (w/2)·(1 − v/(4·p0)) is the position of its stationary point under bias.
-/

open Real

namespace ConductionBandBarrierOfADeep

/-- At the drain end of the layer, x = w, the electrostatic potential equals the drain potential v. -/
theorem potential_at_drain_eq_bias (w na er q v : ℝ) (hw : 0 < w) (hna : 0 < na) (her : 0 < er) (hq : 0 < q) (hv : 0 < v) :
    q * na / (2 * er) * w * (w - w) + v * w / w = v := by
  field_simp
  ring

/-- The derivative of the electrostatic potential with respect to position is zero at xm. -/
theorem deriv_potential_eq_zero_at_xm (w na er q v p0 xm : ℝ) (hw : 0 < w) (hna : 0 < na) (her : 0 < er) (hq : 0 < q)
    (hv : 0 < v) (ep0 : p0 = q * na * w ^ 2 / (8 * er))
    (exm : xm = w / 2 * (1 - v / (4 * p0))) :
    deriv (fun x ↦ q * na / (2 * er) * x * (x - w) + v * x / w) xm = 0 := by
  subst exm ep0
  have hder : HasDerivAt (fun x ↦ q * na / (2 * er) * x * (x - w) + v * x / w) _ (w / 2 * (1 - v / (4 * (q * na * w ^ 2 / (8 * er))))) :=
    (((hasDerivAt_id' _).const_mul (q * na / (2 * er))).fun_mul ((hasDerivAt_id' _).sub_const w)).fun_add (((hasDerivAt_id' _).const_mul v).div_const w)
  rw [hder.deriv]
  field_simp
  ring

/-- The conduction band edge divided by q, −psi, equals q·na/(2·er)·(xm² − (x − xm)²). -/
theorem band_edge_eq_completed_square (x w na er q v psi p0 xm : ℝ) (hx : 0 < x) (hw : 0 < w) (hna : 0 < na) (her : 0 < er)
    (hq : 0 < q) (hv : 0 < v) (epsi : psi = q * na / (2 * er) * x * (x - w) + v * x / w)
    (ep0 : p0 = q * na * w ^ 2 / (8 * er)) (exm : xm = w / 2 * (1 - v / (4 * p0))) :
    -psi = q * na / (2 * er) * (xm ^ 2 - (x - xm) ^ 2) := by
  subst exm ep0 epsi
  field_simp
  ring

/-- At xm, the conduction band edge divided by q equals p0·(1 − v/(4·p0))². -/
theorem band_edge_at_xm (w na er q v p0 xm : ℝ) (hw : 0 < w) (hna : 0 < na) (her : 0 < er) (hq : 0 < q)
    (hv : 0 < v) (ep0 : p0 = q * na * w ^ 2 / (8 * er))
    (exm : xm = w / 2 * (1 - v / (4 * p0))) :
    -(q * na / (2 * er) * xm * (xm - w) + v * xm / w) = p0 * (1 - v / (4 * p0)) ^ 2 := by
  subst exm ep0
  field_simp
  ring

/-- In the middle of the layer, the conduction band edge divided by q equals p0 − v/2. -/
theorem band_edge_at_midpoint (w na er q v p0 : ℝ) (hw : 0 < w) (hna : 0 < na) (her : 0 < er) (hq : 0 < q) (hv : 0 < v)
    (ep0 : p0 = q * na * w ^ 2 / (8 * er)) :
    -(q * na / (2 * er) * (w / 2) * (w / 2 - w) + v * (w / 2) / w) = p0 - v / 2 := by
  subst ep0
  field_simp
  ring

/-- In the middle of the layer, the derivative with respect to position of the conduction band edge divided by q is −v/w. -/
theorem band_edge_slope_at_midpoint (w na er q v : ℝ) (hw : 0 < w) (hna : 0 < na) (her : 0 < er) (hq : 0 < q) (hv : 0 < v) :
    deriv (fun x ↦ -(q * na / (2 * er) * x * (x - w) + v * x / w)) (w / 2) = (-v) / w := by
  have hder : HasDerivAt (fun x ↦ -(q * na / (2 * er) * x * (x - w) + v * x / w)) _ (w / 2) :=
    ((((hasDerivAt_id' _).const_mul (q * na / (2 * er))).fun_mul ((hasDerivAt_id' _).sub_const w)).fun_add (((hasDerivAt_id' _).const_mul v).div_const w)).fun_neg
  rw [hder.deriv]
  ring

/-- At a drain potential of 2·p0, the conduction band edge divided by q equals p0/4 at a quarter of the layer thickness from the source. -/
theorem band_edge_at_quarter_for_bias_two_p0 (w na er q p0 : ℝ) (hw : 0 < w) (hna : 0 < na) (her : 0 < er) (hq : 0 < q)
    (ep0 : p0 = q * na * w ^ 2 / (8 * er)) :
    -(q * na / (2 * er) * (w / 4) * (w / 4 - w) + 2 * p0 * (w / 4) / w) = p0 / 4 := by
  subst ep0
  field_simp
  ring

/-- The value p0·(1 − v/(4·p0))² of the band edge divided by q at xm exceeds its value p0 − v/2 in the middle of the layer by v²/(16·p0). -/
theorem band_edge_difference_xm_midpoint (w na er q v p0 : ℝ) (hw : 0 < w) (hna : 0 < na) (her : 0 < er) (hq : 0 < q) (hv : 0 < v)
    (ep0 : p0 = q * na * w ^ 2 / (8 * er)) :
    p0 * (1 - v / (4 * p0)) ^ 2 - (p0 - v / 2) = v ^ 2 / (16 * p0) := by
  subst ep0
  field_simp
  ring

end ConductionBandBarrierOfADeep
